import Mathlib

/-!
# Oxidant diffusion through an oxide film under a linear pressure profile

Dissolved O₂ diffuses in steady state through a planar oxide film of thickness L on silicon, without being consumed inside the film. The excess pressure rises linearly from zero at the outer surface, x = 0, to its largest value at the silicon, x = L. The solubility does not depend on pressure, and the local diffusivity is D0·exp(−u·x/L), where D0 is the diffusivity at zero excess pressure and u is the interface pressure times the activation volume per molecule, divided by kT. Cs and Ci are the O₂ concentrations in the oxide at the outer surface and at the silicon. The ratio of the effective diffusivity to D0 is r = u/(exp u − 1). The silicon consumes O₂ at the rate kr·Ci per area, with kr independent of pressure; Jr is the resulting steady flux towards the silicon, and b = kr·L/D0.
-/

open Real

namespace OxidantDiffusionThroughAnOxideFilm

/-- At the outer surface, x = 0, the concentration profile Cs − (Cs − Ci)(exp(u·x/L) − 1)/(exp u − 1) takes the value Cs. -/
theorem concentration_profile_at_outer_surface (L u Cs Ci : ℝ) (hL : 0 < L) (hu : 0 < u) (hCs : 0 < Cs) (hCi : 0 < Ci)
    (hne : exp u - 1 ≠ 0) :
    Cs - (Cs - Ci) * (exp (u * 0 / L) - 1) / (exp u - 1) = Cs := by
  norm_num

/-- At the silicon interface, x = L, the same concentration profile takes the value Ci. -/
theorem concentration_profile_at_silicon_interface (L u Cs Ci : ℝ) (hL : 0 < L) (hu : 0 < u) (hCs : 0 < Cs) (hCi : 0 < Ci)
    (hne : exp u - 1 ≠ 0) :
    Cs - (Cs - Ci) * (exp (u * L / L) - 1) / (exp u - 1) = Ci := by
  field_simp
  ring

/-- The derivative of ln(u/(exp u − 1)), the logarithm of the effective diffusivity ratio, with respect to u, multiplied by u, equals 1 − u/(1 − exp(−u)). -/
theorem log_sensitivity_of_effective_diffusivity (u : ℝ) (hu : 0 < u) (hne : exp u - 1 ≠ 0) (hne1 : 1 - exp (-u) ≠ 0) :
    u * deriv (fun u ↦ log (u / (exp u - 1))) u = 1 - u / (1 - exp (-u)) := by
  have hder : HasDerivAt (fun u ↦ log (u / (exp u - 1))) _ u :=
    ((hasDerivAt_id' _).fun_div ((hasDerivAt_id' _).exp.sub_const 1) hne).log (by positivity)
  rw [hder.deriv]
  simp only [Real.exp_add, Real.exp_sub, Real.exp_neg]
  field_simp

/-- For Jr = Cs/(1/kr + L/(D0·r)) and the interface concentration Jr/kr, the diffusive flux through the film with effective diffusivity D0·r equals Jr. -/
theorem diffusive_flux_eq_reaction_flux (L u D0 Cs kr r Jr : ℝ) (hL : 0 < L) (hu : 0 < u) (hD0 : 0 < D0) (hCs : 0 < Cs)
    (hkr : 0 < kr) (hne : exp u - 1 ≠ 0) (hne1 : 1 / kr + L / (D0 * r) ≠ 0)
    (hne2 : D0 * r ≠ 0) (er : r = u / (exp u - 1)) (eJr : Jr = Cs / (1 / kr + L / (D0 * r))) :
    D0 * r * (Cs - Jr / kr) / L = Jr := by
  subst eJr er
  grind

/-- The ratio of the flux with pressure to the flux without it at the same Cs, (1 + b)/(1 + b/r), minus the diffusivity ratio r equals (1 − r)/(1 + b/r). -/
theorem flux_ratio_sub_diffusivity_ratio (u b r : ℝ) (hu : 0 < u) (hb : 0 < b) (hne : exp u - 1 ≠ 0) (hne1 : 1 + b / r ≠ 0)
    (hne2 : r ≠ 0) (er : r = u / (exp u - 1)) :
    (1 + b) / (1 + b / r) - r = (1 - r) / (1 + b / r) := by
  subst er
  grind

end OxidantDiffusionThroughAnOxideFilm
